import Mathlib

/-!
# Thickness limit of the projection approximation in ptychography

Single-slice ptychography replaces a layer of thickness T by one transmission function at mid-depth. The wave is scalar, monochromatic and paraxial, with wavelength L, and scattering is weak (first Born approximation). The pattern consists of lines and spaces of equal width w, so w is the half-period, and the highest spatial frequency kept is 1/(2w), in cycles per unit length.

For a pattern component of frequency f and a probe component of spatial frequency u, the wave scattered at distance z from mid-depth has the phase error π·L·z·f·(f + 2u). Axial illumination means u = 0, and the surfaces lie at z = ±T/2. Requiring the error's magnitude to stay within the phase tolerance ptol (in radians) gives the thickness limit 8·ptol·w²/(π·L·(1 + 4·w·u)), where u now denotes the probe's highest frequency (numerical aperture divided by L). L, w, ptol and u are positive in the theorems.
-/

open Real

namespace ThicknessLimitOfTheProjectionApproximation

/-- For axial illumination and the thickness T = 8·ptol·w²/(π·L), the phase error π·L·(T/2)·f² at the surface and at the frequency f = 1/(2w) equals the tolerance ptol. -/
theorem surface_phase_error_at_axial_thickness_limit_eq_tolerance (L w ptol : ℝ) (hL : 0 < L) (hw : 0 < w) (hptol : 0 < ptol) :
    π * L * (8 * ptol * w ^ 2 / (π * L) / 2) * (1 / (2 * w)) ^ 2 = ptol := by
  field_simp
  ring

/-- For the pattern frequency f = 1/(2w) and a probe frequency u > 0, the factor f·(f + 2u) in the phase error equals (1 + 4·w·u)/(4·w²). -/
theorem phase_error_frequency_factor_for_tilted_probe (u w : ℝ) (hu : 0 < u) (hw : 0 < w) :
    1 / (2 * w) * (1 / (2 * w) + 2 * u) = (1 + 4 * w * u) / (4 * w ^ 2) := by
  field_simp
  ring

/-- When the highest probe frequency is u = 3/(4w), the thickness limit 8·ptol·w²/(π·L·(1 + 4·w·u)) equals 2·ptol·w²/(π·L), a quarter of the limit for axial illumination. -/
theorem thickness_limit_at_probe_frequency_three_over_four_w (L w ptol : ℝ) (hL : 0 < L) (hw : 0 < w) (hptol : 0 < ptol) :
    8 * ptol * w ^ 2 / (π * L * (1 + 4 * w * (3 / (4 * w)))) = 2 * ptol * w ^ 2 / (π * L) := by
  field_simp
  ring

end ThicknessLimitOfTheProjectionApproximation
